import Mathlib

/-!
# Dirac–Coulomb levels: the 1s radius where E − V = 2mc², and the slope of Sommerfeld's formula at γ = 0

A Dirac electron of mass m is bound to a fixed point charge Ze, with potential V = −Zαħc/r. Its total energy is W, and E = W − mc². The energy formulas below are taken as premises.

In the first theorem, a is Zα and g is γ = √(1 − a²). The 1s level (a < 1) has W = g·mc², so (E − V)/mc² = g − 1 + a/r, with r in units of ħ/(mc). Eliminating the small component leads to an expansion in (E − V)/(2mc²).

In the second theorem, kap is |κ|, the magnitude of the Dirac quantum number, and nr is the radial quantum number n − |κ|. The variable q is γ = √(κ² − (Zα)²). Sommerfeld's formula then reads W/mc² = (nr + q)/√(nr² + kap² + 2·nr·q), and q = 0 corresponds to Zα = |κ|.
-/

open Real

namespace DiracCoulombLevelsTheSRadius

/-- For the 1s level, E − V equals 2mc² at the radius r = Zα/(3 − γ), in units of ħ/(mc). -/
theorem energy_minus_potential_eq_twice_rest_energy_at_critical_radius (a g : ℝ) (ha : 0 < a) (hne : a / (3 - g) ≠ 0) (hne1 : 3 - g ≠ 0) (eg : g = √(1 - a ^ 2)) :
    g - 1 + a / (a / (3 - g)) = 2 := by
  subst eg
  field_simp
  ring

/-- For positive nr and |κ|, the derivative of Sommerfeld's W/mc² with respect to γ, at fixed nr and κ, equals κ²/(nr² + κ²)^(3/2) at γ = 0. -/
theorem sommerfeld_energy_derivative_at_gamma_zero (nr kap : ℝ) (hnr : 0 < nr) (hkap : 0 < kap) (hne : √(nr ^ 2 + kap ^ 2 + 2 * nr * 0) ≠ 0) :
    deriv (fun q ↦ (nr + q) / √(nr ^ 2 + kap ^ 2 + 2 * nr * q)) 0 = kap ^ 2 / (√(nr ^ 2 + kap ^ 2)) ^ 3 := by
  have hder : HasDerivAt (fun q ↦ (nr + q) / √(nr ^ 2 + kap ^ 2 + 2 * nr * q)) _ 0 :=
    ((hasDerivAt_id' _).const_add nr).fun_div ((((hasDerivAt_id' _).const_mul (2 * nr)).const_add (nr ^ 2 + kap ^ 2)).sqrt (by positivity)) (by positivity)
  rw [hder.deriv]
  field_simp
  rw [Real.sq_sqrt (by positivity)]
  ring

end DiracCoulombLevelsTheSRadius
